import Mathlib

/-!
# Oxygen exchange between tin and bismuth in a regular-solution melt

A melt holds nA moles of metal A (tin) and nB moles of B (bismuth). In the exchange reaction, of extent z, B reduces A's pure oxide and forms its own. nuA and nuB are moles of metal per mole of O₂ (1 for SnO₂, 4/3 for Bi₂O₃). The melt is a regular solution with molar Gibbs energy of mixing th·(x·ln x + (1−x)·ln(1−x)) + Om·x·(1−x). Om > 0 is the interaction parameter, Rr the gas constant, Tt the temperature, and th = Rr·Tt. x is the mole fraction of B, but of tin in the last theorem. Activities refer to the pure liquid metals. The reaction Gibbs energy for pure metals, D, is taken as d0 − d1·Tt + d2·Tt·ln Tt (positive constants d0, d1, d2) where temperature varies; in the last theorem d0 is D itself.
-/

open Real

namespace OxygenExchangeBetweenTinAndBismuth

/-- If mole fractions replace activities in the reaction Gibbs energy and D = d0 − d1·Tt + d2·Tt·ln Tt, the Gibbs–Helmholtz relation gives the reaction enthalpy d0 − d2·Tt, which does not depend on composition. -/
theorem ideal_reaction_enthalpy_independent_of_composition (nuA nuB Tt Rr d0 d1 d2 x : ℝ) (hnuA : 0 < nuA) (hnuB : 0 < nuB) (hTt : 0 < Tt)
    (hRr : 0 < Rr) (hd0 : 0 < d0) (hd1 : 0 < d1) (hd2 : 0 < d2) (hx : 0 < x) :
    (-Tt ^ 2) * deriv (fun Tt ↦ (d0 - d1 * Tt + d2 * Tt * log Tt + Rr * Tt * (nuA * log (1 - x) - nuB * log x)) / Tt) Tt = d0 - d2 * Tt := by
  have hder : HasDerivAt (fun Tt ↦ (d0 - d1 * Tt + d2 * Tt * log Tt + Rr * Tt * (nuA * log (1 - x) - nuB * log x)) / Tt) _ Tt :=
    (((((hasDerivAt_id' _).const_mul d1).const_sub d0).fun_add (((hasDerivAt_id' _).const_mul d2).fun_mul ((hasDerivAt_id' _).log (by positivity)))).fun_add (((hasDerivAt_id' _).const_mul Rr).mul_const (nuA * log (1 - x) - nuB * log x))).fun_div (hasDerivAt_id' _) (by positivity)
  rw [hder.deriv]
  field_simp
  ring

/-- The Gibbs–Helmholtz relation, applied to the molar Gibbs energy of mixing with temperature-independent Om, gives the molar enthalpy of mixing Om·x·(1−x). -/
theorem molar_enthalpy_of_mixing (Om Tt Rr x : ℝ) (hOm : 0 < Om) (hTt : 0 < Tt) (hRr : 0 < Rr) (hx : 0 < x) :
    (-Tt ^ 2) * deriv (fun Tt ↦ (Rr * Tt * (x * log x + (1 - x) * log (1 - x)) + Om * x * (1 - x)) / Tt) Tt = Om * x * (1 - x) := by
  have hder : HasDerivAt (fun Tt ↦ (Rr * Tt * (x * log x + (1 - x) * log (1 - x)) + Om * x * (1 - x)) / Tt) _ Tt :=
    ((((hasDerivAt_id' _).const_mul Rr).mul_const (x * log x + (1 - x) * log (1 - x))).add_const (Om * x * (1 - x))).fun_div (hasDerivAt_id' _) (by positivity)
  rw [hder.deriv]
  field_simp
  ring

/-- When the reaction adds nuA·z moles of A to the melt and removes nuB·z moles of B, the derivative of the melt's enthalpy of mixing with respect to z at z = 0 is Om·(nuA·x_B² − nuB·x_A²), where x_A = nA/(nA+nB) and x_B = nB/(nA+nB). -/
theorem mixing_enthalpy_derivative_along_reaction (nA nB nuA nuB Om : ℝ) (hnA : 0 < nA) (hnB : 0 < nB) (hnuA : 0 < nuA) (hnuB : 0 < nuB)
    (hOm : 0 < Om) (hne : nA + nB + (nuA - nuB) * 0 ≠ 0) :
    deriv (fun z ↦ Om * (nA + nuA * z) * (nB - nuB * z) / (nA + nB + (nuA - nuB) * z)) 0 = Om * (nuA * (nB / (nA + nB)) ^ 2 - nuB * (nA / (nA + nB)) ^ 2) := by
  have hder : HasDerivAt (fun z ↦ Om * (nA + nuA * z) * (nB - nuB * z) / (nA + nB + (nuA - nuB) * z)) _ 0 :=
    (((((hasDerivAt_id' _).const_mul nuA).const_add nA).const_mul Om).fun_mul (((hasDerivAt_id' _).const_mul nuB).const_sub nB)).fun_div (((hasDerivAt_id' _).const_mul (nuA - nuB)).const_add (nA + nB)) (by positivity)
  rw [hder.deriv]
  grind

/-- For nuA = 1, nuB = 4/3, tin mole fraction x and D = d0, the reaction Gibbs energy in the regular solution, divided by th, equals ln x minus the expression −(d0 + Om)/th + (4/3)·ln(1−x) + (Om/th)·(2x + x²/3). -/
theorem reaction_gibbs_energy_in_terms_of_tin_fraction (Om th d0 x : ℝ) (hOm : 0 < Om) (hth : 0 < th) (hd0 : 0 < d0) (hx : 0 < x) :
    (d0 + th * (log x - 4 / 3 * log (1 - x)) + Om * ((1 - x) ^ 2 - 4 / 3 * x ^ 2)) / th = log x - ((-(d0 + Om)) / th + 4 / 3 * log (1 - x) + Om / th * (2 * x + x ^ 2 / 3)) := by
  field_simp
  ring

end OxygenExchangeBetweenTinAndBismuth
